import Mathlib

/-!
# Mean step and mean change of the squared deviation for As retained in a Si layer

A simulation of high-dose plasma doping is reduced to one well-mixed Si:As layer holding a fixed number Ns of pseudo-atoms, ns of them As, so the As fraction is ns/Ns. Each pseudo-projectile raises ns by one with probability ss (retention), lowers it by one with probability Ys·ns/Ns (sputtering), or leaves it unchanged. The retention probability ss and the sputtering coefficient Ys are constant, the events are mutually exclusive, and ss + Ys ≤ 1. As is dilute, so the bound ns ≤ Ns is ignored. The variable xs = ns − Ns·ss/Ys is the deviation of the As count from its steady-state mean Ns·ss/Ys. The theorems are algebraic identities for averages over one projectile at given ns, with ns, Ns, ss and Ys taken as positive real numbers.
-/

open Real

namespace MeanStepAndMeanChangeOf

/-- The mean change of the As count per projectile, the retention probability minus the sputtering probability, equals −Ys/Ns times the deviation xs. -/
theorem mean_step_proportional_to_deviation (ns Ns ss Ys xs : ℝ) (hns : 0 < ns) (hNs : 0 < Ns) (hss : 0 < ss) (hYs : 0 < Ys)
    (exs : xs = ns - Ns * ss / Ys) :
    ss - Ys * ns / Ns = (-(Ys / Ns)) * xs := by
  subst exs
  field_simp
  ring

/-- The changes of xs² on retention and on sputtering, weighted by their probabilities, sum to −2(Ys/Ns)·xs² plus the mean squared step ss + Ys·ns/Ns. -/
theorem mean_change_of_squared_deviation (ns Ns ss Ys xs : ℝ) (hns : 0 < ns) (hNs : 0 < Ns) (hss : 0 < ss) (hYs : 0 < Ys)
    (exs : xs = ns - Ns * ss / Ys) :
    ss * ((xs + 1) ^ 2 - xs ^ 2) + Ys * ns / Ns * ((xs - 1) ^ 2 - xs ^ 2) = (-2) * (Ys / Ns) * xs ^ 2 + ss + Ys * ns / Ns := by
  subst exs
  field_simp
  ring

end MeanStepAndMeanChangeOf
